import Mathlib

/-!
# Level sensitivity and scattering length of a defect with an exponential separable projector

An electron of effective mass m in an isotropic parabolic band meets a defect V = −Λ|χ⟩⟨χ|, with χ(r) = exp(−br)/(√(4π)·r). In the theorems, b > 0 is the inverse range of the projector, L = mΛ/ħ² > 0 is the scaled attractive strength, and q > 0 is the bound state's decay constant, so the binding energy is ħ²q²/(2m).

These results of the model are taken as given. A bound state exists exactly when L > b³, and it satisfies L = b(b+q)², that is, q = √(L/b)−b. The s-wave phase shift δ at wave number k obeys k·cot δ = (k²+b²)²/(2L) + (k²−b²)/(2b). For L ≠ b³ the scattering length is a = 2L/(b(L−b³)). With a bound state, this gives qa = 2(b+q)²/(b(2b+q)).
-/

open Real

namespace LevelSensitivityAndScatteringLengthOf

/-- At fixed b, L times the derivative of (√(L/b)−b)² with respect to L equals (√(L/b)−b)² + b(√(L/b)−b). For L > b³ this reads L·d(q²)/dL = q² + bq, where q² is proportional to the binding energy. -/
theorem strength_mul_deriv_decay_constant_sq (b L : ℝ) (hb : 0 < b) (hL : 0 < L) :
    L * deriv (fun L ↦ (√(L / b) - b) ^ 2) L = (√(L / b) - b) ^ 2 + b * (√(L / b) - b) := by
  have hder : HasDerivAt (fun L ↦ (√(L / b) - b) ^ 2) _ L :=
    ((((hasDerivAt_id' _).div_const b).sqrt (by positivity)).sub_const b).fun_pow 2
  rw [hder.deriv]
  grind

/-- At k = 0 the expression for k·cot δ equals −b(L−b³)/(2L), which is −1/a when L ≠ b³. -/
theorem k_cot_phase_shift_at_zero_wave_number (b L : ℝ) (hb : 0 < b) (hL : 0 < L) :
    (0 ^ 2 + b ^ 2) ^ 2 / (2 * L) + (0 ^ 2 - b ^ 2) / (2 * b) = (-b) * (L - b ^ 3) / (2 * L) := by
  field_simp
  ring

/-- The expression 2(b+q)²/(b(2b+q)) for qa, the product of the decay constant and the scattering length, equals 1 + q(3b+2q)/(b(2b+q)). -/
theorem decay_constant_mul_scattering_length_eq_one_add (b q : ℝ) (hb : 0 < b) (hq : 0 < q) :
    2 * (b + q) ^ 2 / (b * (2 * b + q)) = 1 + q * (3 * b + 2 * q) / (b * (2 * b + q)) := by
  field_simp
  ring

end LevelSensitivityAndScatteringLengthOf
